import Mathlib

/-!
# Shockley–Read–Hall lifetime and the defect parameter curve of a single level

Carriers in a nondegenerate semiconductor, such as molybdenum-contaminated p-type silicon, recombine in steady state through one defect level. The Shockley–Read–Hall (SRH) rate U is taken as a premise. The equilibrium electron and hole densities are n0s and p0s, with n0s·p0s = nᵢ², and d is the excess density Δn = Δp. The electron and hole capture time constants are tn and tp. For a level at height E above the valence band edge, a is n₁ = N_c·exp(−(E_g − E)/(k_B·T)) and b is p₁ = N_v·exp(−E/(k_B·T)). All densities and time constants are positive.

The lifetime is d/U. For p-type material with n0s ≪ p0s and (tp/tn)·n0s ≪ p0s, n0s is dropped; tau is the resulting lifetime, tlow = tn·(1 + b/p0s) + tp·a/p0s its low-injection limit and tn + tp its high-injection limit. Their ratio is rs = tlow/(tn + tp).
-/

open Real

namespace ShockleyReadHallLifetimeAndThe

/-- For a nonzero SRH rate U with equal excess electron and hole densities, the lifetime d/U equals [tn·(p0s + b + d) + tp·(n0s + a + d)]/(n0s + p0s + d). -/
theorem srh_lifetime_from_recombination_rate (n0s p0s d a b tn tp U : ℝ) (hn0s : 0 < n0s) (hp0s : 0 < p0s) (hd : 0 < d) (ha : 0 < a)
    (hb : 0 < b) (htn : 0 < tn) (htp : 0 < tp) (hne : U ≠ 0)
    (eU : U = ((n0s + d) * (p0s + d) - n0s * p0s) / (tp * (n0s + d + a) + tn * (p0s + d + b))) :
    d / U = (tn * (p0s + b + d) + tp * (n0s + a + d)) / (n0s + p0s + d) := by
  subst eU
  grind

/-- With the equilibrium electron density dropped, the lifetime tau is the mean of the low-injection lifetime tlow and the high-injection lifetime tn + tp, weighted by the equilibrium hole density p0s and the excess density d respectively. -/
theorem lifetime_is_weighted_mean_of_injection_limits (p0s d a b tn tp tau tlow : ℝ) (hp0s : 0 < p0s) (hd : 0 < d) (ha : 0 < a) (hb : 0 < b)
    (htn : 0 < tn) (htp : 0 < tp)
    (etau : tau = (tn * (p0s + b + d) + tp * (a + d)) / (p0s + d))
    (etlow : tlow = tn * (1 + b / p0s) + tp * a / p0s) :
    tau = (p0s * tlow + d * (tn + tp)) / (p0s + d) := by
  subst etlow etau
  field_simp
  ring

/-- The ratio tp/tn of the hole to the electron capture time constant equals (1 + b/p0s − rs)/(rs − a/p0s), where rs is the ratio of the low- to the high-injection lifetime, provided the denominator is nonzero. -/
theorem capture_time_ratio_from_lifetime_ratio (p0s a b tn tp tlow rs : ℝ) (hp0s : 0 < p0s) (ha : 0 < a) (hb : 0 < b) (htn : 0 < tn)
    (htp : 0 < tp) (hne : rs - a / p0s ≠ 0)
    (etlow : tlow = tn * (1 + b / p0s) + tp * a / p0s) (ers : rs = tlow / (tn + tp)) :
    (1 + b / p0s - rs) / (rs - a / p0s) = tp / tn := by
  subst ers etlow
  grind

end ShockleyReadHallLifetimeAndThe
